import Mathlib

/-!
# Infeld–Hull factorisation of the radial harmonic oscillator (type C)

A particle of mass M and energy E moves in the potential ½Mω²ρ², where ρ is the distance from the centre. Let x = ρ/b, with oscillator length b = √(ħ/(Mω)), and let m be the orbital quantum number. With y proportional to x times the radial wavefunction, adding 2my to both sides of the radial equation gives −y″ + VC·y = λy, where λ = 2E/(ħω) + 2m and VC = m(m+1)/x² + x² + 2m. Thus VC is the dimensionless effective potential shifted by 2m.

The Infeld–Hull factorisation of this equation uses the functions kC = m/x − x and kCp = (m+1)/x − x, which is kC with index m+1, and the constants L(m) = 4m − 1. Derivatives are taken with respect to x. In both theorems x and m are positive real numbers.
-/

open Real

namespace InfeldHullFactorisationOfTheRadial

/-- For x > 0 and m > 0, the shifted effective potential satisfies VC = kCp² + d(kCp)/dx + L(m+1), where L(m+1) = 4m + 3. -/
theorem shifted_potential_from_factor_at_next_index (x m VC kCp : ℝ) (hx : 0 < x) (hm : 0 < m)
    (eVC : VC = m * (m + 1) / x ^ 2 + x ^ 2 + 2 * m) (ekCp : kCp = (m + 1) / x - x) :
    kCp ^ 2 + deriv (fun x ↦ (m + 1) / x - x) x + 4 * m + 3 = VC := by
  subst ekCp eVC
  have hder : HasDerivAt (fun x ↦ (m + 1) / x - x) _ x :=
    ((hasDerivAt_const _ (m + 1)).fun_div (hasDerivAt_id' _) (by positivity)).fun_sub (hasDerivAt_id' _)
  rw [hder.deriv]
  field_simp
  ring

/-- For x > 0 and m > 0, the shifted effective potential satisfies VC = kC² − d(kC)/dx + L(m), where L(m) = 4m − 1. -/
theorem shifted_potential_from_factor_at_same_index (x m VC kC : ℝ) (hx : 0 < x) (hm : 0 < m)
    (eVC : VC = m * (m + 1) / x ^ 2 + x ^ 2 + 2 * m) (ekC : kC = m / x - x) :
    kC ^ 2 - deriv (fun x ↦ m / x - x) x + 4 * m - 1 = VC := by
  subst ekC eVC
  have hder : HasDerivAt (fun x ↦ m / x - x) _ x :=
    ((hasDerivAt_const _ m).fun_div (hasDerivAt_id' _) (by positivity)).fun_sub (hasDerivAt_id' _)
  rw [hder.deriv]
  field_simp
  ring

end InfeldHullFactorisationOfTheRadial
